import Mathlib

/-!
# The Ornstein–Uhlenbeck step of a force-free atom: characteristics, covariances and diffusion

A force-free atom of mass m undergoes linear friction and memoryless thermal noise at temperature T. For one Cartesian component, g is the friction rate, sg = √(kB·T/m) the thermal velocity, and BB = g·sg² half the velocity variance injected per unit time. A step of length t from velocity v₀ gives mean velocity cc·v₀ and mean displacement bb·v₀, where cc = exp(−g·t), bb = (1−cc)/g. Svv and Sxx are the final velocity and position variances, Sxv their covariance; their closed forms are premises.

The characteristic function G = ⟨exp[i(kx+qv)]⟩ of position x and velocity v obeys, in time u, the Fourier-transformed Kramers equation ∂G/∂u + (g·q−k)·∂G/∂q = −BB·q²·G. Qc(u) is this equation's characteristic curve ending at Qc(t) = q, and Q0 = cc·q+bb·k. At the step's end, |G| = exp(−sg²·YY/2). The theorems take g, sg, t, u, k, q positive.
-/

open Real

namespace TheOrnsteinUhlenbeckStepOfA

/-- With BB = g·sg², the characteristic function G = exp(−sg²·q²/2) of the Maxwell distribution satisfies g·q·dG/dq = −BB·q²·G, the stationary transformed Kramers equation at k = 0. -/
theorem maxwell_characteristic_function_is_stationary (g sg q BB : ℝ) (hg : 0 < g) (hsg : 0 < sg) (hq : 0 < q) (eBB : BB = g * sg ^ 2) :
    g * q * deriv (fun q ↦ exp ((-sg ^ 2) * q ^ 2 / 2)) q = (-BB) * q ^ 2 * exp ((-sg ^ 2) * q ^ 2 / 2) := by
  subst eBB
  have hder : HasDerivAt (fun q ↦ exp ((-sg ^ 2) * q ^ 2 / 2)) _ q :=
    ((((hasDerivAt_id' _).fun_pow 2).const_mul (-sg ^ 2)).div_const 2).exp
  rw [hder.deriv]
  ring

/-- The curve Qc = k/g + (q − k/g)·exp(−g·(t − u)) satisfies dQc/du = g·Qc − k. -/
theorem characteristic_curve_satisfies_ode (g t u k q Qc : ℝ) (hg : 0 < g) (ht : 0 < t) (hu : 0 < u) (hk : 0 < k) (hq : 0 < q)
    (eQc : Qc = k / g + (q - k / g) * exp ((-g) * (t - u))) :
    deriv (fun u ↦ k / g + (q - k / g) * exp ((-g) * (t - u))) u = g * Qc - k := by
  subst eQc
  have hder : HasDerivAt (fun u ↦ k / g + (q - k / g) * exp ((-g) * (t - u))) _ u :=
    ((((hasDerivAt_id' _).const_sub t).const_mul (-g)).exp.const_mul (q - k / g)).const_add (k / g)
  rw [hder.deriv]
  field_simp
  ring

/-- At time u = 0 the characteristic curve has the value Q0 = cc·q + bb·k. -/
theorem characteristic_curve_initial_value (g t k q cc bb Q0 : ℝ) (hg : 0 < g) (ht : 0 < t) (hk : 0 < k) (hq : 0 < q)
    (ecc : cc = exp ((-g) * t)) (ebb : bb = (1 - cc) / g) (eQ0 : Q0 = cc * q + bb * k) :
    k / g + (q - k / g) * exp ((-g) * (t - 0)) = Q0 := by
  subst eQ0 ebb ecc
  ring

/-- Along the characteristic curve, g·Qc² is the derivative of Qc²/2 + k·Qc/g + k²·u/g with respect to the time u. -/
theorem decay_coefficient_is_total_derivative (g t u k q Qc : ℝ) (hg : 0 < g) (ht : 0 < t) (hu : 0 < u) (hk : 0 < k) (hq : 0 < q)
    (eQc : Qc = k / g + (q - k / g) * exp ((-g) * (t - u))) :
    deriv (fun u ↦ (k / g + (q - k / g) * exp ((-g) * (t - u))) ^ 2 / 2 + k * (k / g + (q - k / g) * exp ((-g) * (t - u))) / g + k ^ 2 * u / g) u = g * Qc ^ 2 := by
  subst eQc
  have hder : HasDerivAt (fun u ↦ (k / g + (q - k / g) * exp ((-g) * (t - u))) ^ 2 / 2 + k * (k / g + (q - k / g) * exp ((-g) * (t - u))) / g + k ^ 2 * u / g) _ u :=
    ((((((((hasDerivAt_id' _).const_sub t).const_mul (-g)).exp.const_mul (q - k / g)).const_add (k / g)).fun_pow 2).div_const 2).fun_add (((((((hasDerivAt_id' _).const_sub t).const_mul (-g)).exp.const_mul (q - k / g)).const_add (k / g)).const_mul k).div_const g)).fun_add (((hasDerivAt_id' _).const_mul (k ^ 2)).div_const g)
  rw [hder.deriv]
  grind

/-- The term q² − Q0² of YY equals (1 − cc²)·q² − 2·cc·(1 − cc)·k·q/g − (1 − cc)²·k²/g². -/
theorem exponent_difference_of_squares_expansion (g t k q cc bb Q0 : ℝ) (hg : 0 < g) (ht : 0 < t) (hk : 0 < k) (hq : 0 < q)
    (ecc : cc = exp ((-g) * t)) (ebb : bb = (1 - cc) / g) (eQ0 : Q0 = cc * q + bb * k) :
    q ^ 2 - Q0 ^ 2 = (1 - cc ^ 2) * q ^ 2 - 2 * cc * (1 - cc) * k * q / g - (1 - cc) ^ 2 * k ^ 2 / g ^ 2 := by
  subst eQ0 ebb ecc
  ring

/-- The term 2·k·(q − Q0)/g of YY equals 2·(1 − cc)·k·q/g − 2·(1 − cc)·k²/g². -/
theorem exponent_cross_term_expansion (g t k q cc bb Q0 : ℝ) (hg : 0 < g) (ht : 0 < t) (hk : 0 < k) (hq : 0 < q)
    (ecc : cc = exp ((-g) * t)) (ebb : bb = (1 - cc) / g) (eQ0 : Q0 = cc * q + bb * k) :
    2 * k * (q - Q0) / g = 2 * (1 - cc) * k * q / g - 2 * (1 - cc) * k ^ 2 / g ^ 2 := by
  subst eQ0 ebb ecc
  ring

/-- With YY = q² − Q0² + 2·k·(q − Q0)/g + 2·k²·t/g, the product sg²·YY equals Sxx·k² + 2·Sxv·k·q + Svv·q², the quadratic form of the position–velocity covariance matrix. -/
theorem exponent_equals_covariance_quadratic_form (g t sg k q cc Svv Sxv Sxx bb Q0 YY : ℝ) (hg : 0 < g) (ht : 0 < t) (hsg : 0 < sg)
    (hk : 0 < k) (hq : 0 < q) (ecc : cc = exp ((-g) * t))
    (eSvv : Svv = sg ^ 2 * (1 - cc ^ 2)) (eSxv : Sxv = sg ^ 2 / g * (1 - cc) ^ 2)
    (eSxx : Sxx = sg ^ 2 / g ^ 2 * (2 * g * t - 3 + 4 * cc - cc ^ 2))
    (ebb : bb = (1 - cc) / g) (eQ0 : Q0 = cc * q + bb * k)
    (eYY : YY = q ^ 2 - Q0 ^ 2 + 2 * k * (q - Q0) / g + 2 * k ^ 2 * t / g) :
    sg ^ 2 * YY = Sxx * k ^ 2 + 2 * Sxv * k * q + Svv * q ^ 2 := by
  subst eYY eQ0 ebb eSxx eSxv eSvv ecc
  field_simp
  ring

/-- The derivative of the position variance Sxx with respect to the step length t is twice the covariance Sxv. -/
theorem position_variance_rate (g t sg cc Sxv : ℝ) (hg : 0 < g) (ht : 0 < t) (hsg : 0 < sg) (ecc : cc = exp ((-g) * t))
    (eSxv : Sxv = sg ^ 2 / g * (1 - cc) ^ 2) :
    deriv (fun t ↦ sg ^ 2 / g ^ 2 * (2 * g * t - 3 + 4 * exp ((-g) * t) - (exp ((-g) * t)) ^ 2)) t = 2 * Sxv := by
  subst eSxv ecc
  have hder : HasDerivAt (fun t ↦ sg ^ 2 / g ^ 2 * (2 * g * t - 3 + 4 * exp ((-g) * t) - (exp ((-g) * t)) ^ 2)) _ t :=
    (((((hasDerivAt_id' _).const_mul (2 * g)).sub_const 3).fun_add (((hasDerivAt_id' _).const_mul (-g)).exp.const_mul 4)).fun_sub (((hasDerivAt_id' _).const_mul (-g)).exp.fun_pow 2)).const_mul (sg ^ 2 / g ^ 2)
  rw [hder.deriv]
  field_simp
  ring

/-- The derivative of the covariance Sxv with respect to the step length t is Svv − g·Sxv. -/
theorem position_velocity_covariance_rate (g t sg cc Svv Sxv : ℝ) (hg : 0 < g) (ht : 0 < t) (hsg : 0 < sg)
    (ecc : cc = exp ((-g) * t)) (eSvv : Svv = sg ^ 2 * (1 - cc ^ 2))
    (eSxv : Sxv = sg ^ 2 / g * (1 - cc) ^ 2) :
    deriv (fun t ↦ sg ^ 2 / g * (1 - exp ((-g) * t)) ^ 2) t = Svv - g * Sxv := by
  subst eSxv eSvv ecc
  have hder : HasDerivAt (fun t ↦ sg ^ 2 / g * (1 - exp ((-g) * t)) ^ 2) _ t :=
    ((((hasDerivAt_id' _).const_mul (-g)).exp.const_sub 1).fun_pow 2).const_mul (sg ^ 2 / g)
  rw [hder.deriv]
  field_simp
  ring

/-- With BB = g·sg², the derivative of the velocity variance Svv with respect to the step length t is 2·BB − 2·g·Svv. -/
theorem velocity_variance_rate (g t sg BB cc Svv : ℝ) (hg : 0 < g) (ht : 0 < t) (hsg : 0 < sg) (eBB : BB = g * sg ^ 2)
    (ecc : cc = exp ((-g) * t)) (eSvv : Svv = sg ^ 2 * (1 - cc ^ 2)) :
    deriv (fun t ↦ sg ^ 2 * (1 - (exp ((-g) * t)) ^ 2)) t = 2 * BB - 2 * g * Svv := by
  subst eSvv ecc eBB
  have hder : HasDerivAt (fun t ↦ sg ^ 2 * (1 - (exp ((-g) * t)) ^ 2)) _ t :=
    ((((hasDerivAt_id' _).const_mul (-g)).exp.fun_pow 2).const_sub 1).const_mul (sg ^ 2)
  rw [hder.deriv]
  ring

/-- The combination Sxx + 2·Sxv/g + Svv/g², which is the variance of the change of x + v/g in one step, equals 2·sg²·t/g for every positive step length t. -/
theorem random_walk_increment_variance_linear_in_step (g t sg cc Svv Sxv Sxx : ℝ) (hg : 0 < g) (ht : 0 < t) (hsg : 0 < sg)
    (ecc : cc = exp ((-g) * t)) (eSvv : Svv = sg ^ 2 * (1 - cc ^ 2))
    (eSxv : Sxv = sg ^ 2 / g * (1 - cc) ^ 2)
    (eSxx : Sxx = sg ^ 2 / g ^ 2 * (2 * g * t - 3 + 4 * cc - cc ^ 2)) :
    Sxx + 2 * Sxv / g + Svv / g ^ 2 = 2 * sg ^ 2 * t / g := by
  subst eSxx eSxv eSvv ecc
  field_simp
  ring

/-- The combination bb²·sg² + Sxx + 2·bb·(bb·cc·sg² + Sxv)/(1 − cc) equals 2·sg²·t/g, that is, 2·t times the Einstein diffusion coefficient sg²/g. -/
theorem step_moment_combination_linear_in_step (g t sg cc Sxv Sxx bb : ℝ) (hg : 0 < g) (ht : 0 < t) (hsg : 0 < sg) (hne : 1 - cc ≠ 0)
    (ecc : cc = exp ((-g) * t)) (eSxv : Sxv = sg ^ 2 / g * (1 - cc) ^ 2)
    (eSxx : Sxx = sg ^ 2 / g ^ 2 * (2 * g * t - 3 + 4 * cc - cc ^ 2))
    (ebb : bb = (1 - cc) / g) :
    bb ^ 2 * sg ^ 2 + Sxx + 2 * bb * (bb * cc * sg ^ 2 + Sxv) / (1 - cc) = 2 * sg ^ 2 * t / g := by
  subst ebb eSxx eSxv ecc
  field_simp
  ring

end TheOrnsteinUhlenbeckStepOfA
